import Mathlib

/-!
# Stored charge and conductivity modulation in the drift layer of a p-i-n diode

The lightly doped n-type drift layer of a forward-biased p-i-n diode has thickness Ws and uniform donor density NDs; x runs from anode to cathode. The layer is quasi-neutral: the electron density is nn = pp + NDs, where pp is the hole (plasma) density, equilibrium holes being neglected. Carriers drift and diffuse with constant mobilities, obey the Einstein relations, and recombine only within the layer, with constant lifetime taus.

qs is the elementary charge, VTs the thermal voltage kT/qs, mups the hole mobility, bs the electron-to-hole mobility ratio, sigs the conductivity, Efield the electric field and grad the gradient d(pp)/dx. Js, Jns and Jps are the total, electron and hole current densities along x. Qi and Qt are the stored hole charges per area at times 0 and t. Damb is the density-dependent ambipolar diffusion coefficient; bets = bs/(bs+1) and dels = NDs/pp.
-/

open Real

namespace StoredChargeAndConductivityModulationIn

/-- At constant current density, the stored charge Qt = Js·taus + (Qi − Js·taus)·exp(−t/taus) satisfies the charge-control equation dQt/dt = Js − Qt/taus. -/
theorem stored_charge_solves_charge_control_equation (t Js taus Qi Qt : ℝ) (ht : 0 < t) (hJs : 0 < Js) (htaus : 0 < taus) (hQi : 0 < Qi)
    (eQt : Qt = Js * taus + (Qi - Js * taus) * exp ((-t) / taus)) :
    deriv (fun t ↦ Js * taus + (Qi - Js * taus) * exp ((-t) / taus)) t = Js - Qt / taus := by
  subst eQt
  have hder : HasDerivAt (fun t ↦ Js * taus + (Qi - Js * taus) * exp ((-t) / taus)) _ t :=
    (((hasDerivAt_id' _).fun_neg.div_const taus).exp.const_mul (Qi - Js * taus)).const_add (Js * taus)
  rw [hder.deriv]
  field_simp
  ring

/-- At t = 0 this expression for the stored charge equals the initial charge Qi. -/
theorem stored_charge_initial_value (Js taus Qi : ℝ) (hJs : 0 < Js) (htaus : 0 < taus) (hQi : 0 < Qi) :
    Js * taus + (Qi - Js * taus) * exp ((-0) / taus) = Qi := by
  norm_num

/-- Under quasi-neutrality the conductivity is that of the unmodulated layer, qs·bs·mups·NDs, plus qs times the sum of the two mobilities times the plasma density. -/
theorem conductivity_eq_unmodulated_plus_plasma_term (qs bs pp NDs mups nn sigs : ℝ) (hqs : 0 < qs) (hbs : 0 < bs) (hpp : 0 < pp)
    (hNDs : 0 < NDs) (hmups : 0 < mups) (enn : nn = pp + NDs)
    (esigs : sigs = qs * mups * (bs * nn + pp)) :
    sigs = qs * bs * mups * NDs + qs * (bs * mups + mups) * pp := by
  subst esigs enn
  ring

/-- At the plasma density Js·taus/(qs·Ws), which is the steady-state mean, the conductivity is 1 + (1 + 1/bs)·Js/J₀ times its unmodulated value. Here J₀ = qs·Ws·NDs/taus is the onset current density of conductivity modulation. -/
theorem conductivity_ratio_at_mean_plasma_density (Js taus qs Ws bs NDs mups : ℝ) (hJs : 0 < Js) (htaus : 0 < taus) (hqs : 0 < qs)
    (hWs : 0 < Ws) (hbs : 0 < bs) (hNDs : 0 < NDs) (hmups : 0 < mups) :
    qs * mups * (bs * (Js * taus / (qs * Ws) + NDs) + Js * taus / (qs * Ws)) / (qs * bs * mups * NDs) = 1 + (1 + 1 / bs) * Js / (qs * Ws * NDs / taus) := by
  field_simp
  ring

/-- When the plasma density equals the donor density, the conductivity is 2 + 1/bs times its unmodulated value. -/
theorem conductivity_ratio_when_plasma_density_equals_doping (qs bs NDs mups : ℝ) (hqs : 0 < qs) (hbs : 0 < bs) (hNDs : 0 < NDs) (hmups : 0 < mups) :
    qs * mups * (bs * (NDs + NDs) + NDs) / (qs * bs * mups * NDs) = 2 + 1 / bs := by
  field_simp
  ring

/-- In the field Efield = Js/sigs − VTs·(bs − 1)·grad/(bs·nn + pp), the electron and hole drift-diffusion current densities add up to Js. -/
theorem electron_and_hole_currents_sum_to_total (Js qs bs pp NDs mups VTs grad nn sigs Efield Jns Jps : ℝ) (hJs : 0 < Js) (hqs : 0 < qs)
    (hbs : 0 < bs) (hpp : 0 < pp) (hNDs : 0 < NDs) (hmups : 0 < mups) (hVTs : 0 < VTs)
    (enn : nn = pp + NDs) (esigs : sigs = qs * mups * (bs * nn + pp))
    (eEfield : Efield = Js / sigs - VTs * (bs - 1) * grad / (bs * nn + pp))
    (eJns : Jns = qs * bs * mups * nn * Efield + qs * bs * mups * VTs * grad)
    (eJps : Jps = qs * mups * pp * Efield - qs * mups * VTs * grad) :
    Jns + Jps = Js := by
  subst eJps eJns eEfield esigs enn
  field_simp
  ring

/-- In the same field, the hole current density is the fraction pp/(bs·nn + pp) of the total current density plus the diffusion term −qs·Damb·grad, where Damb = bs·mups·VTs·(nn + pp)/(bs·nn + pp). -/
theorem hole_current_in_ambipolar_form (Js qs bs pp NDs mups VTs grad nn Damb sigs Efield Jps : ℝ) (hJs : 0 < Js) (hqs : 0 < qs)
    (hbs : 0 < bs) (hpp : 0 < pp) (hNDs : 0 < NDs) (hmups : 0 < mups) (hVTs : 0 < VTs)
    (enn : nn = pp + NDs) (eDamb : Damb = bs * mups * VTs * (nn + pp) / (bs * nn + pp))
    (esigs : sigs = qs * mups * (bs * nn + pp))
    (eEfield : Efield = Js / sigs - VTs * (bs - 1) * grad / (bs * nn + pp))
    (eJps : Jps = qs * mups * pp * Efield - qs * mups * VTs * grad) :
    Jps = Js * pp / (bs * nn + pp) - qs * Damb * grad := by
  subst eJps eEfield esigs eDamb enn
  field_simp
  ring

/-- With the same expression for the field and the plasma gradient −Js·bs·nn/((bs·nn + pp)·qs·Damb), the hole current density equals the total current density, which is the boundary condition at the anode. -/
theorem holes_carry_total_current_at_anode_gradient (Js qs bs pp NDs mups VTs nn Damb : ℝ) (hJs : 0 < Js) (hqs : 0 < qs) (hbs : 0 < bs)
    (hpp : 0 < pp) (hNDs : 0 < NDs) (hmups : 0 < mups) (hVTs : 0 < VTs) (enn : nn = pp + NDs)
    (eDamb : Damb = bs * mups * VTs * (nn + pp) / (bs * nn + pp)) :
    qs * mups * pp * (Js / (qs * mups * (bs * (pp + NDs) + pp)) - VTs * (bs - 1) * ((-Js) * bs * nn / ((bs * nn + pp) * qs * Damb)) / (bs * (pp + NDs) + pp)) - qs * mups * VTs * ((-Js) * bs * nn / ((bs * nn + pp) * qs * Damb)) = Js := by
  subst eDamb enn
  field_simp
  ring

/-- The derivative of VTs·(bs − 1)/(bs + 1)·ln((bs + 1)·pp + bs·NDs) with respect to the plasma density pp is VTs·(bs − 1)/(bs·nn + pp), the coefficient of −grad in the diffusion (Dember) part of the field. -/
theorem dember_logarithm_derivative (bs pp NDs VTs nn : ℝ) (hbs : 0 < bs) (hpp : 0 < pp) (hNDs : 0 < NDs) (hVTs : 0 < VTs)
    (enn : nn = pp + NDs) :
    deriv (fun pp ↦ VTs * (bs - 1) / (bs + 1) * log ((bs + 1) * pp + bs * NDs)) pp = VTs * (bs - 1) / (bs * nn + pp) := by
  subst enn
  have hder : HasDerivAt (fun pp ↦ VTs * (bs - 1) / (bs + 1) * log ((bs + 1) * pp + bs * NDs)) _ pp :=
    ((((hasDerivAt_id' _).const_mul (bs + 1)).add_const (bs * NDs)).log (by positivity)).const_mul (VTs * (bs - 1) / (bs + 1))
  rw [hder.deriv]
  field_simp
  ring

/-- The conductivity equals its high-injection form qs·(bs·mups + mups)·pp multiplied by 1 + bets·dels. -/
theorem conductivity_in_terms_of_doping_to_plasma_ratio (qs bs pp NDs mups bets dels nn sigs : ℝ) (hqs : 0 < qs) (hbs : 0 < bs) (hpp : 0 < pp)
    (hNDs : 0 < NDs) (hmups : 0 < mups) (ebets : bets = bs / (bs + 1))
    (edels : dels = NDs / pp) (enn : nn = pp + NDs)
    (esigs : sigs = qs * mups * (bs * nn + pp)) :
    sigs = qs * (bs * mups + mups) * pp * (1 + bets * dels) := by
  subst esigs enn edels ebets
  field_simp
  ring

/-- The holes' share of the conductivity, pp/(bs·nn + pp), equals its high-injection value 1/(bs + 1) divided by 1 + bets·dels. -/
theorem hole_fraction_in_terms_of_doping_to_plasma_ratio (bs pp NDs bets dels nn : ℝ) (hbs : 0 < bs) (hpp : 0 < pp) (hNDs : 0 < NDs)
    (ebets : bets = bs / (bs + 1)) (edels : dels = NDs / pp) (enn : nn = pp + NDs) :
    pp / (bs * nn + pp) = 1 / ((bs + 1) * (1 + bets * dels)) := by
  subst enn edels ebets
  field_simp
  ring

/-- The density-dependent ambipolar diffusion coefficient equals its high-injection value 2·bs·mups·VTs/(bs + 1) multiplied by (1 + dels/2)/(1 + bets·dels). -/
theorem ambipolar_diffusion_in_terms_of_doping_to_plasma_ratio (bs pp NDs mups VTs nn Damb bets dels : ℝ) (hbs : 0 < bs) (hpp : 0 < pp) (hNDs : 0 < NDs)
    (hmups : 0 < mups) (hVTs : 0 < VTs) (enn : nn = pp + NDs)
    (eDamb : Damb = bs * mups * VTs * (nn + pp) / (bs * nn + pp))
    (ebets : bets = bs / (bs + 1)) (edels : dels = NDs / pp) :
    Damb = 2 * bs * mups * VTs / (bs + 1) * (1 + dels / 2) / (1 + bets * dels) := by
  subst edels ebets eDamb enn
  field_simp
  ring

end StoredChargeAndConductivityModulationIn
